import Mathlib

/-!
# Duty-cycle averages of DRAM retention time

A DRAM storage node fails once it has lost a fixed charge. It leaks a constant current I_dyn while its bitline is held at 0 V (dynamic state) and a constant current I_stat while the bitline rests at its precharge level (static state). Switching is instantaneous. Staying in one state throughout gives the retention times t_dyn and t_stat.

In the theorems, r = I_dyn/I_stat = t_stat/t_dyn, and d is the fraction of time spent in the dynamic state. If d is the fraction of the window from write to failure, the charge balance makes the retention time t the weighted harmonic mean, 1/t = d/t_dyn + (1 − d)/t_stat, or t/t_stat = 1/(1 + d(r − 1)). The weighted arithmetic mean is d·t_dyn + (1 − d)·t_stat.
-/

open Real

namespace DutyCycleAveragesOfDramRetention

/-- At the dynamic fraction 1/(r + 1), where both states remove equal charges, the harmonic retention time is (r + 1)/(2r) times the static retention time. -/
theorem retention_ratio_at_equal_charge_loss (r : ℝ) (hr : 0 < r) (hne : 1 + (r - 1) / (r + 1) ≠ 0) :
    1 / (1 + (r - 1) / (r + 1)) = (r + 1) / (2 * r) := by
  grind

/-- The weighted arithmetic mean of the dynamic and static retention times, divided by their weighted harmonic mean, equals 1 + d(1 − d)(r − 1)²/r. -/
theorem arithmetic_to_harmonic_retention_ratio (d r : ℝ) (hd : 0 < d) (hr : 0 < r) :
    (d / r + 1 - d) * (d * r + 1 - d) = 1 + d * (1 - d) * (r - 1) ^ 2 / r := by
  field_simp
  ring

end DutyCycleAveragesOfDramRetention
